import Mathlib

/-!
# Algebraic steps for the dynamic dipole polarisability of hydrogen

For nonrelativistic hydrogen (fixed proton, Hamiltonian H, ground state energy −1/2, atomic units), the linear dipole polarisability is α(ω) = T(−1/2+ω) + T(−1/2−ω), where T(E) = ⟨1s|z(H−E)⁻¹z|1s⟩. The variable nu is ν, with E = −1/(2ν²), and sv is s = (1+ν)/2. Expanding in l = 1 Sturmian functions, indexed by n = 2, 3, …, gives

T = 2⁸ν⁷/[3(ν+1)¹⁰(ν−1)²] · Σₙ yⁿ⁻²(n³−n)(n−2ν)²/(n−ν), with y = ((ν−1)/(ν+1))².

The Sturmian overlaps with z|1s⟩ involve ∫₀^∞ x⁴exp(−sx)Lₖ³(x)dx, with associated Laguerre polynomials Lₖ³ and k = n−2; this equals −d/ds of the same integral with x³.

Asum is Σₙ (n³−n)(n−3ν)yⁿ⁻² and Bsum is Σₙ ν²(n²+νn+ν²−1)yⁿ⁻²; their closed forms are taken as hypotheses. Rat, the rational part of T, is their joint contribution, prefactor included. The polynomial pol is 38ν⁶+36ν⁵−ν⁴−42ν³−42ν²−18ν−3.
-/

open Real

namespace AlgebraicStepsForTheDynamicDipole

/-- For s > 0, minus the derivative with respect to s of 60(s−1)²/s⁶, the closed form of the x³ Laguerre integral for Sturmian index n = 4, equals 60(s−1)(4s−6)/s⁷. -/
theorem overlap_integral_derivative_n_eq_four (sv : ℝ) (hsv : 0 < sv) :
    -deriv (fun sv ↦ 60 * (sv - 1) ^ 2 / sv ^ 6) sv = 60 * (sv - 1) * (4 * sv - 6) / sv ^ 7 := by
  have hder : HasDerivAt (fun sv ↦ 60 * (sv - 1) ^ 2 / sv ^ 6) _ sv :=
    ((((hasDerivAt_id' _).sub_const 1).fun_pow 2).const_mul 60).fun_div ((hasDerivAt_id' _).fun_pow 6) (by positivity)
  rw [hder.deriv]
  field_simp
  ring

/-- For positive n and ν with n ≠ ν, the coefficient (n³−n)(n−2ν)²/(n−ν) of the Sturmian series splits into the two polynomials (n³−n)(n−3ν) and ν²(n²+νn+ν²−1) plus the pole term ν³(ν²−1)/(n−ν). -/
theorem sturmian_coefficient_polynomial_division (nu n : ℝ) (hnu : 0 < nu) (hn : 0 < n) (hne : n - nu ≠ 0) :
    (n ^ 3 - n) * (n - 2 * nu) ^ 2 / (n - nu) = (n ^ 3 - n) * (n - 3 * nu) + nu ^ 2 * (n ^ 2 + nu * n + nu ^ 2 - 1) + nu ^ 3 * (nu ^ 2 - 1) / (n - nu) := by
  field_simp
  ring

/-- For ν > 0, the closed forms of Asum and Bsum add up to (1+ν)³(ν−1)·pol/(2⁷ν⁵). -/
theorem sum_of_polynomial_series_closed_forms_factorises (nu Asum Bsum pol : ℝ) (hnu : 0 < nu)
    (eAsum : Asum = 3 * (1 + nu) ^ 8 * (1 - 2 * nu ^ 2) / (2 ^ 7 * nu ^ 5))
    (eBsum : Bsum = (1 + nu) ^ 3 * (11 * nu ^ 3 + 7 * nu ^ 2 + 5 * nu + 1) / (2 ^ 5 * nu))
    (epol : pol = 38 * nu ^ 6 + 36 * nu ^ 5 - nu ^ 4 - 42 * nu ^ 3 - 42 * nu ^ 2 - 18 * nu - 3) :
    Asum + Bsum = (1 + nu) ^ 3 * (nu - 1) * pol / (2 ^ 7 * nu ^ 5) := by
  subst epol eBsum eAsum
  field_simp
  ring

/-- For ν > 0 and ν ≠ 1, the rational part of the resolvent matrix element T, minus 2ν², equals 2ν⁶(1+6ν+4ν²+18ν³+3ν⁴)/[3(1−ν)(1+ν)⁷]. -/
theorem rational_part_minus_two_nu_squared (nu pol Rat : ℝ) (hnu : 0 < nu) (hne : 3 * (nu - 1) * (nu + 1) ^ 7 ≠ 0)
    (hne1 : 3 * (1 - nu) * (1 + nu) ^ 7 ≠ 0)
    (epol : pol = 38 * nu ^ 6 + 36 * nu ^ 5 - nu ^ 4 - 42 * nu ^ 3 - 42 * nu ^ 2 - 18 * nu - 3)
    (eRat : Rat = 2 * nu ^ 2 * pol / (3 * (nu - 1) * (nu + 1) ^ 7)) :
    Rat - 2 * nu ^ 2 = 2 * nu ^ 6 * (1 + 6 * nu + 4 * nu ^ 2 + 18 * nu ^ 3 + 3 * nu ^ 4) / (3 * (1 - nu) * (1 + nu) ^ 7) := by
  subst eRat epol
  grind

end AlgebraicStepsForTheDynamicDipole
